import Mathlib

/-!
# MOSFET saturation current with a source resistance

An n-channel MOSFET in steady state carries its drain current through a resistance Rs in the source lead. Gate and body carry no current, the body is tied to the inner source (the channel end of Rs), and the threshold voltage is constant. In saturation the current does not depend on the drain voltage.

x is the outer gate–source voltage minus the threshold voltage, and u is the same difference with the gate voltage taken from the inner source. Vd is the voltage along the channel, from inner drain to inner source.

Two channel laws are treated. With constant mobility μ, the square law has b = μ·Cox·W/L, where Cox is the oxide capacitance per area, W the channel width and L its length. With electrons at the saturation velocity vsat from the source end on, g = W·Cox·vsat, and Iv is the saturation current.
-/

open Real

namespace MosfetSaturationCurrentWithASource

/-- For constant mobility, the derivative of the channel current b·(u·Vd − Vd²/2) with respect to Vd is zero at Vd = u. -/
theorem channel_current_stationary_at_overdrive (b u : ℝ) (hb : 0 < b) (hu : 0 < u) :
    deriv (fun Vd ↦ b * (u * Vd - Vd ^ 2 / 2)) u = 0 := by
  have hder : HasDerivAt (fun Vd ↦ b * (u * Vd - Vd ^ 2 / 2)) _ u :=
    (((hasDerivAt_id' _).const_mul u).fun_sub (((hasDerivAt_id' _).fun_pow 2).div_const 2)).const_mul b
  rw [hder.deriv]
  ring

/-- The current Iv = g·x/(1 + g·Rs) satisfies the velocity-saturated law when its own voltage drop across Rs is subtracted from the outer overdrive x. -/
theorem velocity_saturated_current_self_consistent (x Rs g Iv : ℝ) (hx : 0 < x) (hRs : 0 < Rs) (hg : 0 < g)
    (eIv : Iv = g * x / (1 + g * Rs)) :
    g * (x - Iv * Rs) = Iv := by
  subst eIv
  field_simp
  ring

/-- The derivative of the velocity-saturated current with respect to Rs, at fixed x and g, is −g·Iv/(1 + g·Rs). -/
theorem velocity_saturated_current_deriv_source_resistance (x Rs g Iv : ℝ) (hx : 0 < x) (hRs : 0 < Rs) (hg : 0 < g)
    (eIv : Iv = g * x / (1 + g * Rs)) :
    deriv (fun Rs ↦ g * x / (1 + g * Rs)) Rs = (-g) * Iv / (1 + g * Rs) := by
  subst eIv
  have hder : HasDerivAt (fun Rs ↦ g * x / (1 + g * Rs)) _ Rs :=
    (hasDerivAt_const _ (g * x)).fun_div (((hasDerivAt_id' _).const_mul g).const_add 1) (by positivity)
  rw [hder.deriv]
  field_simp
  ring

/-- At Rs = 0, the square-law saturation current (b·x²/2)·4/(1 + √(1 + 2·b·Rs·x))² equals b·x²/2. -/
theorem square_law_current_at_zero_source_resistance (x b : ℝ) (hx : 0 < x) (hb : 0 < b) (hne : (1 + √(1 + 2 * b * 0 * x)) ^ 2 ≠ 0) :
    b * x ^ 2 / 2 * 4 / (1 + √(1 + 2 * b * 0 * x)) ^ 2 = b * x ^ 2 / 2 := by
  norm_num

/-- The derivative of the square-law saturation current with respect to Rs, taken at Rs = 0, is −b·x times the current b·x²/2 without source resistance. -/
theorem square_law_current_deriv_at_zero_source_resistance (x b : ℝ) (hx : 0 < x) (hb : 0 < b) (hne : (1 + √(1 + 2 * b * 0 * x)) ^ 2 ≠ 0) :
    deriv (fun Rs ↦ b * x ^ 2 / 2 * 4 / (1 + √(1 + 2 * b * Rs * x)) ^ 2) 0 = (-b) * x * (b * x ^ 2 / 2) := by
  have hder : HasDerivAt (fun Rs ↦ b * x ^ 2 / 2 * 4 / (1 + √(1 + 2 * b * Rs * x)) ^ 2) _ 0 :=
    (hasDerivAt_const _ (b * x ^ 2 / 2 * 4)).fun_div (((((((hasDerivAt_id' _).const_mul (2 * b)).mul_const x).const_add 1).sqrt (by positivity)).const_add 1).fun_pow 2) (by positivity)
  rw [hder.deriv]
  simp
  ring

end MosfetSaturationCurrentWithASource
